import Mathlib

/-!
# Ion–neutral collisions and ion collection by a charged grain

A small negative sphere in a plasma collects positive ions, helped by ion–neutral collisions. An ion and a neutral at separation r attract each other with the potential −Dp/(2r⁴), where Dp > 0. En is their relative energy far apart and b their impact parameter, so the effective potential is En·b²/r² − Dp/(2r⁴).

Around the sphere, the ion's potential energy is a screened Coulomb well with screening length λ. The capture radius is where the well depth equals kT, with T the ion temperature, and x is this radius divided by λ. Ions have uniform density n inside the capture radius, and each collision there is taken to lead to collection. The collisional current is written √(8π)·a²·n·v·C·w²·λ/l, with sphere radius a, v = √(kT/m), ion mass m, surface well depth w in units of kT, and l = v divided by the collision frequency. Then C = (√(2π)/3)·x·exp(−2x).
-/

open Real

namespace IonNeutralCollisionsAndIonCollection

/-- The derivative of the effective potential with respect to the separation r is zero at r = √(Dp/(En·b²)). -/
theorem effective_potential_stationary_point (En b Dp : ℝ) (hEn : 0 < En) (hb : 0 < b) (hDp : 0 < Dp) :
    deriv (fun r ↦ En * b ^ 2 / r ^ 2 - Dp / (2 * r ^ 4)) (√(Dp / (En * b ^ 2))) = 0 := by
  have hder : HasDerivAt (fun r ↦ En * b ^ 2 / r ^ 2 - Dp / (2 * r ^ 4)) _ (√(Dp / (En * b ^ 2))) :=
    ((hasDerivAt_const _ (En * b ^ 2)).fun_div ((hasDerivAt_id' _).fun_pow 2) (by positivity)).fun_sub ((hasDerivAt_const _ Dp).fun_div (((hasDerivAt_id' _).fun_pow 4).const_mul 2) (by positivity))
  rw [hder.deriv]
  grind

/-- For x > 0, the factor x·exp(−2x) of the collision coefficient C has the derivative (1 − 2x)·exp(−2x) with respect to x. -/
theorem deriv_collision_coefficient_shape (x : ℝ) (hx : 0 < x) :
    deriv (fun x ↦ x * exp ((-2) * x)) x = (1 - 2 * x) * exp ((-2) * x) := by
  have hder : HasDerivAt (fun x ↦ x * exp ((-2) * x)) _ x :=
    (hasDerivAt_id' _).fun_mul ((hasDerivAt_id' _).const_mul (-2)).exp
  rw [hder.deriv]
  ring

end IonNeutralCollisionsAndIonCollection
